import Mathlib

/-!
# Fluoride layer on ZrO₂ under repeated fluorination and ligand exchange

A flat ZrO₂ film carries a ZrF₄ layer. Each cycle fluorinates the oxide and then removes a fixed thickness of fluoride by ligand exchange. Fluorination is limited by quasi-steady diffusion of HF through the fluoride, with constant diffusivity D and a fixed concentration difference Δc across the layer.

The fluoride thickness is b at the start of a fluorination step and √(b² + kk·tt) after the time tt. Here kk = 2vDΔc is the parabolic constant, with v the fluoride volume formed per HF molecule consumed. For a full fluorination step, As is the product of kk and the step's duration. The fluoride thickness removed per cycle is rs, and p = As − rs² is positive. The factor mS = (As − rs²)/(As + rs²) multiplies a small deviation from the steady thickness in each cycle, to first order.
-/

open Real

namespace FluorideLayerOnZroUnderRepeated

/-- A fluoride layer whose thickness follows √(b² + kk·tt) grows at a rate equal to kk divided by twice its current thickness. -/
theorem fluoride_growth_rate_inverse_to_thickness (b kk tt : ℝ) (hb : 0 < b) (hkk : 0 < kk) (htt : 0 < tt) :
    deriv (fun tt ↦ √(b ^ 2 + kk * tt)) tt = kk / (2 * √(b ^ 2 + kk * tt)) := by
  have hder : HasDerivAt (fun tt ↦ √(b ^ 2 + kk * tt)) _ tt :=
    (((hasDerivAt_id' _).const_mul kk).const_add (b ^ 2)).sqrt (by positivity)
  rw [hder.deriv]
  ring

/-- The mean of 1 and 1/mS, the reciprocal of the contraction factor per cycle, equals As/(As − rs²). -/
theorem mean_of_one_and_inverse_contraction_factor (p rs As mS : ℝ) (hp : 0 < p) (hrs : 0 < rs) (hne : mS ≠ 0) (hne1 : As - rs ^ 2 ≠ 0)
    (eAs : As = rs ^ 2 + p) (emS : mS = (As - rs ^ 2) / (As + rs ^ 2)) :
    (1 + 1 / mS) / 2 = As / (As - rs ^ 2) := by
  subst emS eAs
  field_simp
  ring

end FluorideLayerOnZroUnderRepeated
